import Mathlib

/-!
# Cluster estimator variance and the Ising form of a sixteen-site β-brass model

For ferromagnetic Ising spins s_i = ±1 in zero field, the correlation gs = ⟨s_i s_j⟩ equals the probability that sites i and j share a Fortuin–Kasteleyn cluster. The indicator of that event has variance gs(1 − gs); the product s_i s_j has variance 1 − gs².

β-brass (CuZn) is modelled by a periodic sixteen-site body-centred cubic cell, where each of 8 corner sites neighbours all 8 centre sites, giving 64 pairs. Cu occupies na corners and nb centres; Zn occupies the rest. The constant pair energies are eAA (Cu–Cu), eBB (Zn–Zn) and eAB (Cu–Zn), and J = (eAA + eBB − 2eAB)/4. The chemical potential difference μ_Cu − μ_Zn is set to Δμ = 4(eAA − eBB). With s_i = +1 for Cu on corners and Zn on centres, and −1 otherwise, the sublattice spin sums are 2na − 8 and 8 − 2nb.
-/

open Real

namespace ClusterEstimatorVarianceAndTheIsing

/-- For gs > 0 and 1 − gs² ≠ 0, the ratio of the cluster indicator's variance gs(1 − gs) to the spin product's variance 1 − gs² equals gs/(1 + gs). -/
theorem cluster_indicator_to_spin_product_variance_ratio (gs : ℝ) (hgs : 0 < gs) (hne : 1 - gs ^ 2 ≠ 0) :
    gs * (1 - gs) / (1 - gs ^ 2) = gs / (1 + gs) := by
  field_simp
  ring

/-- In the sixteen-site cell at Δμ = 4(eAA − eBB), the total pair energy minus Δμ/2 times the excess of Cu over Zn atoms, 2(na + nb) − 16, equals the constant 64(eAA + eBB + 2eAB)/4 minus J times the product of the two sublattice spin sums. -/
theorem sixteen_site_brass_energy_has_ising_form (na nb eAA eBB eAB : ℝ) :
    eAA * na * nb + eBB * (8 - na) * (8 - nb) + eAB * (na * (8 - nb) + (8 - na) * nb) - 4 * (eAA - eBB) * (2 * (na + nb) - 16) / 2 = 64 * (eAA + eBB + 2 * eAB) / 4 - (eAA + eBB - 2 * eAB) / 4 * (2 * na - 8) * (8 - 2 * nb) := by
  ring

end ClusterEstimatorVarianceAndTheIsing
